import Mathlib

/-!
# The heat-capacity term in the vapour pressure of a liquid

A liquid, such as indium in an effusion cell, is in equilibrium with an ideal monatomic vapour, and its molar volume is negligible against the vapour's. The molar enthalpy of vaporisation at temperature T is ΔH = H₀ + ΔCp(T − T₀), with constant ΔCp. H₀ and p₀ are the enthalpy of vaporisation and the vapour pressure at a reference temperature T₀, and R is the gas constant. Integrating the Clausius–Clapeyron equation gives the vapour pressure p:

ln(p/p₀) = (H₀/R)(1/T₀ − 1/T) + (ΔCp/R)[ln(T/T₀) + T₀/T − 1].

The theorems concern the square bracket, called g, which multiplies ΔCp/R. Their variable is u = 1 − T₀/T, so that 1/(1 − u) is T/T₀. Temperatures above T₀ correspond to 0 < u < 1. In the theorems, log is the natural logarithm.
-/

open Real

namespace TheHeatCapacityTermInThe

/-- For u > 0 and u ≠ 1, substituting T/T₀ = 1/(1 − u) turns the bracket ln(T/T₀) + T₀/T − 1 into g = −ln(1 − u) − u. -/
theorem heat_capacity_bracket_in_terms_of_u (u : ℝ) (hu : 0 < u) (hne : 1 - u ≠ 0) (hne1 : 1 / (1 - u) ≠ 0) :
    log (1 / (1 - u)) + 1 / (1 / (1 - u)) - 1 = (-log (1 - u)) - u := by
  simp
  ring

/-- For u > 0 and u ≠ 1, the derivative of g = −ln(1 − u) − u with respect to u is u/(1 − u). -/
theorem heat_capacity_bracket_derivative_in_u (u : ℝ) (hu : 0 < u) (hne : 1 - u ≠ 0) :
    deriv (fun u ↦ (-log (1 - u)) - u) u = u / (1 - u) := by
  have hder : HasDerivAt (fun u ↦ (-log (1 - u)) - u) _ u :=
    (((hasDerivAt_id' _).const_sub 1).log hne).fun_neg.fun_sub (hasDerivAt_id' _)
  rw [hder.deriv]
  field_simp
  ring

end TheHeatCapacityTermInThe
